import Mathlib

/-!
# Precursor depletion and irreversible uptake in a flow cell

A powder in a well-mixed flow cell takes up a dilute precursor irreversibly on identical sites, one molecule per site. Each vacant site reacts at the rate k times the precursor pressure in the cell. u is the vacant fraction of sites and q the precursor pressure in the feed. D is the surface consumption per unit pressure with all sites vacant, divided by the removal by the gas stream per unit pressure. pq is the cell pressure when storage in the gas is neglected.

For a separate case with a pressure ramp, pt = 2at/k is the cell pressure at time t, a is a positive constant, and ut is the vacant fraction at that time.

rr is the time to reach coverage 9/10 divided by the time to reach 1/2, for constant feed pressure, no gas storage and an initially vacant surface.
-/

open Real

namespace PrecursorDepletionAndIrreversibleUptakeIn

/-- The cell pressure q/(1 + D u) makes the precursor supply equal to the sum of outflow and surface consumption. -/
theorem quasi_steady_pressure_balances_supply_and_loss (u D q pq : ℝ) (hu : 0 < u) (hD : 0 < D) (hq : 0 < q) (epq : pq = q / (1 + D * u)) :
    q - pq * (1 + D * u) = 0 := by
  subst epq
  field_simp
  ring

/-- When the cell pressure grows linearly as 2at/k, the vacant fraction exp(−a t²) satisfies the irreversible Langmuir rate law du/dt = −k p u. -/
theorem gaussian_vacancy_satisfies_rate_law_for_linear_pressure_ramp (k t a pt ut : ℝ) (hk : 0 < k) (ht : 0 < t) (ha : 0 < a) (ept : pt = 2 * a * t / k)
    (eut : ut = exp ((-a) * t ^ 2)) :
    deriv (fun t ↦ exp ((-a) * t ^ 2)) t = (-k) * pt * ut := by
  subst eut ept
  have hder : HasDerivAt (fun t ↦ exp ((-a) * t ^ 2)) _ t :=
    (((hasDerivAt_id' _).fun_pow 2).const_mul (-a)).exp
  rw [hder.deriv]
  field_simp
  ring

/-- The depletion parameter D is recovered from the ratio of the times at which the coverage reaches 9/10 and 1/2. -/
theorem depletion_parameter_from_uptake_time_ratio (D rr : ℝ) (hD : 0 < D) (hne : log 2 + D / 2 ≠ 0) (hne1 : 5 * rr - 9 ≠ 0)
    (err : rr = (log 10 + 9 * D / 10) / (log 2 + D / 2)) :
    10 * (log 10 - rr * log 2) / (5 * rr - 9) = D := by
  subst err
  grind

/-- The derivative with respect to D of the ratio of the 9/10-coverage time to the half-coverage time is (9 ln 2/10 − ln 10/2)/(ln 2 + D/2)². -/
theorem deriv_uptake_time_ratio_wrt_depletion_parameter (D : ℝ) (hD : 0 < D) (hne : log 2 + D / 2 ≠ 0) (hne1 : (log 2 + D / 2) ^ 2 ≠ 0) :
    deriv (fun D ↦ (log 10 + 9 * D / 10) / (log 2 + D / 2)) D = (9 * log 2 / 10 - log 10 / 2) / (log 2 + D / 2) ^ 2 := by
  have hder : HasDerivAt (fun D ↦ (log 10 + 9 * D / 10) / (log 2 + D / 2)) _ D :=
    ((((hasDerivAt_id' _).const_mul 9).div_const 10).const_add (log 10)).fun_div (((hasDerivAt_id' _).div_const 2).const_add (log 2)) hne
  rw [hder.deriv]
  ring

end PrecursorDepletionAndIrreversibleUptakeIn
